import Mathlib

/-!
# Hasegawa bottleneck: coupled resonance of local moments and conduction electrons

Local moments (S) and conduction electrons (E) in a paramagnetic metal couple by isotropic exchange Jx > 0, treated as a mean field plus cross relaxation. Each subsystem's spin per site is −aS or −aE times its local field in energy units. The bare Larmor angular frequencies (gμB/ħ, Bohr magneton μ, field B) are wS and wE; dd is wS−wE. The susceptibilities are proportional to aS·wS² and aE·wE². OmS and OmE are the static local fields, including exchange, divided by ħ. Further, eS = Jx·aS, eE = Jx·aE and Dx = 1−eS·eE. The cross-relaxation coefficient Kx gives the Korringa rate dSE = Kx/aS (moments to electrons) and the Overhauser rate dES = Kx/aE (reverse). Rx = Dx·dSE+(1+eE)²·dES is their combined rate, and LE the electron–lattice relaxation rate. atS and atE are the exchange-enhanced response coefficients when cross relaxation locks both subsystems together (full bottleneck).
-/

open Real

namespace HasegawaBottleneckCoupledResonanceOfLocal

/-- For Dx ≠ 0, the expressions OmS = (wS + eE·wE)/Dx and OmE = (wE + eS·wS)/Dx satisfy the mean-field equation of the local moments: OmS is the bare frequency wS plus the exchange term eE·OmE. -/
theorem moment_local_field_self_consistent (aS aE Jx wS wE eE eS Dx OmE OmS : ℝ) (haS : 0 < aS) (haE : 0 < aE) (hJx : 0 < Jx)
    (hwS : 0 < wS) (hwE : 0 < wE) (hne : Dx ≠ 0) (eeE : eE = Jx * aE) (eeS : eS = Jx * aS)
    (eDx : Dx = 1 - eS * eE) (eOmE : OmE = (wE + eS * wS) / Dx)
    (eOmS : OmS = (wS + eE * wE) / Dx) :
    OmS = wS + eE * OmE := by
  subst eOmS eOmE eDx eeS eeE
  grind

/-- For Dx ≠ 0, the same expressions satisfy the mean-field equation of the conduction electrons: OmE is the bare frequency wE plus the exchange term eS·OmS. -/
theorem electron_local_field_self_consistent (aS aE Jx wS wE eE eS Dx OmE OmS : ℝ) (haS : 0 < aS) (haE : 0 < aE) (hJx : 0 < Jx)
    (hwS : 0 < wS) (hwE : 0 < wE) (hne : Dx ≠ 0) (eeE : eE = Jx * aE) (eeS : eS = Jx * aS)
    (eDx : Dx = 1 - eS * eE) (eOmE : OmE = (wE + eS * wS) / Dx)
    (eOmS : OmS = (wS + eE * wE) / Dx) :
    OmE = wE + eS * OmS := by
  subst eOmS eOmE eDx eeS eeE
  grind

/-- When the Korringa and Overhauser rates come from one coefficient Kx (detailed balance), the sum (1 + eS)·dSE + (1 + eE)·dES equals the combined rate Rx = Dx·dSE + (1 + eE)²·dES. -/
theorem weighted_cross_relaxation_rates_sum_to_combined_rate (aS aE Jx Kx eE eS Dx dES dSE Rx : ℝ) (haS : 0 < aS) (haE : 0 < aE) (hJx : 0 < Jx)
    (hKx : 0 < Kx) (eeE : eE = Jx * aE) (eeS : eS = Jx * aS) (eDx : Dx = 1 - eS * eE)
    (edES : dES = Kx / aE) (edSE : dSE = Kx / aS) (eRx : Rx = Dx * dSE + (1 + eE) ^ 2 * dES) :
    (1 + eS) * dSE + (1 + eE) * dES = Rx := by
  subst eRx edSE edES eDx eeS eeE
  field_simp
  ring

/-- The quadratic Γ² − (Rx + LE)·Γ + Dx·dSE·LE for the half width Γ, with its coefficients written out in aS, aE, Jx and Kx, takes the value −Dx·dSE·(1 + eE)²·dES at Γ = Dx·dSE. -/
theorem width_polynomial_at_scaled_korringa_rate (aS aE Jx Kx LE eE eS Dx dES dSE : ℝ) (haS : 0 < aS) (haE : 0 < aE) (hJx : 0 < Jx)
    (hKx : 0 < Kx) (hLE : 0 < LE) (eeE : eE = Jx * aE) (eeS : eS = Jx * aS)
    (eDx : Dx = 1 - eS * eE) (edES : dES = Kx / aE) (edSE : dSE = Kx / aS) :
    (Dx * dSE) ^ 2 - ((1 - Jx * aS * (Jx * aE)) * (Kx / aS) + (1 + Jx * aE) ^ 2 * (Kx / aE) + LE) * (Dx * dSE) + (1 - Jx * aS * (Jx * aE)) * (Kx / aS) * LE = (-Dx) * dSE * (1 + eE) ^ 2 * dES := by
  subst edSE edES eDx eeS eeE
  ring

/-- For Dx ≠ 0, the full-bottleneck response coefficients atS = aS·(1 + eE)/Dx and atE = aE·(1 + eS)/Dx add up to (aS + aE + 2·eE·aS)/Dx. -/
theorem total_response_in_full_bottleneck (aS aE Jx eE eS Dx atE atS : ℝ) (haS : 0 < aS) (haE : 0 < aE) (hJx : 0 < Jx)
    (hne : Dx ≠ 0) (eeE : eE = Jx * aE) (eeS : eS = Jx * aS) (eDx : Dx = 1 - eS * eE)
    (eatE : atE = aE * (1 + eS) / Dx) (eatS : atS = aS * (1 + eE) / Dx) :
    atS + atE = (aS + aE + 2 * eE * aS) / Dx := by
  subst eatS eatE eDx eeS eeE
  ring

/-- The mean of the bare frequencies wE + dd and wE, weighted by the susceptibilities (proportional to aS·(wE + dd)² and aE·wE²), has the derivative aS/(aS + aE) with respect to dd at dd = 0, where the g factors are equal. -/
theorem susceptibility_weighted_frequency_slope_at_equal_g (aS aE wE : ℝ) (haS : 0 < aS) (haE : 0 < aE) (hwE : 0 < wE)
    (hne : aS * (wE + 0) ^ 2 + aE * wE ^ 2 ≠ 0) :
    deriv (fun dd ↦ (aS * (wE + dd) ^ 3 + aE * wE ^ 3) / (aS * (wE + dd) ^ 2 + aE * wE ^ 2)) 0 = aS / (aS + aE) := by
  have hder : HasDerivAt (fun dd ↦ (aS * (wE + dd) ^ 3 + aE * wE ^ 3) / (aS * (wE + dd) ^ 2 + aE * wE ^ 2)) _ 0 :=
    (((((hasDerivAt_id' _).const_add wE).fun_pow 3).const_mul aS).add_const (aE * wE ^ 3)).fun_div (((((hasDerivAt_id' _).const_add wE).fun_pow 2).const_mul aS).add_const (aE * wE ^ 2)) (by positivity)
  rw [hder.deriv]
  field_simp
  ring

end HasegawaBottleneckCoupledResonanceOfLocal
